import Mathlib

/-!
# Shape invariance in the radial Dirac–Coulomb problem

An electron of mass mv and energy En (rest energy included, ħ = c = 1) obeys the Dirac equation in the potential energy −γ/r of a fixed point nucleus; r is the radial distance and wv = γ = Zα. With the Dirac quantum number κ, kp is |κ| and sv is s = √(κ² − γ²); gv is g = γ·En. The quantities mv, En, wv, sv, gv and r are taken positive.

A constant transformation decouples the radial equations into eigenvalue equations for the partner operators H∓(s), with common eigenvalue λ = κ²·En²/s² − mv². Here H∓(t) = −d²/dr² + Wₜ² ∓ dWₜ/dr, with superpotential Wₜ(r) = g/t − t/r. W0 and W1 are the values of Wₜ(r) for t = s and t = s + 1, at the same g.
-/

open Real

namespace ShapeInvarianceInTheRadialDirac

/-- With κ² = s² + γ², the eigenvalue λ = κ²·En²/s² − mv² equals (γ·En)²/s² − (mv² − En²). -/
theorem partner_eigenvalue_in_terms_of_coupling (sv wv mv En kp : ℝ) (hsv : 0 < sv) (hwv : 0 < wv) (hmv : 0 < mv) (hEn : 0 < En)
    (ekp : kp = √(sv ^ 2 + wv ^ 2)) :
    kp ^ 2 * En ^ 2 / sv ^ 2 - mv ^ 2 = (wv * En) ^ 2 / sv ^ 2 - (mv ^ 2 - En ^ 2) := by
  subst ekp
  field_simp
  rw [Real.sq_sqrt (by positivity)]
  ring

/-- At fixed g and any radius r > 0, the potential W0² + dW0/dr of H₊(s) exceeds the potential W1² − dW1/dr of H₋(s + 1) by g²/s² − g²/(s + 1)², which is independent of r. -/
theorem partner_potentials_shape_invariant (r sv gv W0 W1 : ℝ) (hr : 0 < r) (hsv : 0 < sv) (hgv : 0 < gv)
    (eW0 : W0 = gv / sv - sv / r) (eW1 : W1 = gv / (sv + 1) - (sv + 1) / r) :
    W0 ^ 2 + deriv (fun r ↦ gv / sv - sv / r) r - (W1 ^ 2 - deriv (fun r ↦ gv / (sv + 1) - (sv + 1) / r) r) = gv ^ 2 / sv ^ 2 - gv ^ 2 / (sv + 1) ^ 2 := by
  subst eW1 eW0
  have hder1 : HasDerivAt (fun r ↦ gv / sv - sv / r) _ r :=
    ((hasDerivAt_const _ sv).fun_div (hasDerivAt_id' _) (by positivity)).const_sub (gv / sv)
  have hder2 : HasDerivAt (fun r ↦ gv / (sv + 1) - (sv + 1) / r) _ r :=
    ((hasDerivAt_const _ (sv + 1)).fun_div (hasDerivAt_id' _) (by positivity)).const_sub (gv / (sv + 1))
  rw [hder1.deriv, hder2.deriv]
  field_simp
  ring

end ShapeInvarianceInTheRadialDirac
